import Mathlib

/-!
# Load dependence of the voltage contrast in a two-cell material implication circuit

Two identical model TiO₂ cells, input P and target Q, share a node grounded through a load R_G. Their free terminals are held at V_c (P) and V_s (Q). Each cell is ohmic, with resistance R_on or R_off > R_on. Q is off, neither cell switches during a reading, and the node has no other current path. The contrast Δ is the node voltage with P on minus that with P off.

The symbols are s = V_s/V_c, ep = R_on/R_off, g = R_on/R_G, As = 1 + s·ep and Bs = (1 + s)·ep. Kirchhoff's current law gives the expression taken here as the starting point:

Δ/V_c = As/(1 + ep + g) − Bs/(2·ep + g).

The symbol gs denotes the candidate for the optimum g, namely ((1 + ep)·√Bs − 2·ep·√As)/(√As − √Bs).
-/

open Real

namespace LoadDependenceOfTheVoltageContrast

/-- The numerators As and Bs of the two terms of the contrast satisfy As − Bs = 1 − ep, where ep = R_on/R_off. -/
theorem contrast_numerators_differ_by_one_minus_resistance_ratio (s ep As Bs : ℝ) (hs : 0 < s) (hep : 0 < ep) (eAs : As = 1 + s * ep)
    (eBs : Bs = (1 + s) * ep) :
    As - Bs = 1 - ep := by
  subst eBs eAs
  ring

/-- For positive s, ep and g, the derivative of the normalised contrast Δ/V_c with respect to the dimensionless load conductance g is Bs·(1 + ep + g)² − As·(2·ep + g)², divided by (1 + ep + g)²·(2·ep + g)². -/
theorem deriv_contrast_wrt_load_conductance (s g ep As Bs : ℝ) (hs : 0 < s) (hg : 0 < g) (hep : 0 < ep) (eAs : As = 1 + s * ep)
    (eBs : Bs = (1 + s) * ep) :
    deriv (fun g ↦ (1 + s * ep) / (1 + ep + g) - (1 + s) * ep / (2 * ep + g)) g = (Bs * (1 + ep + g) ^ 2 - As * (2 * ep + g) ^ 2) / ((1 + ep + g) ^ 2 * (2 * ep + g) ^ 2) := by
  subst eBs eAs
  have hder : HasDerivAt (fun g ↦ (1 + s * ep) / (1 + ep + g) - (1 + s) * ep / (2 * ep + g)) _ g :=
    ((hasDerivAt_const _ (1 + s * ep)).fun_div ((hasDerivAt_id' _).const_add (1 + ep)) (by positivity)).fun_sub ((hasDerivAt_const _ ((1 + s) * ep)).fun_div ((hasDerivAt_id' _).const_add (2 * ep)) (by positivity))
  rw [hder.deriv]
  field_simp
  ring

/-- For positive s and ep with √As ≠ √Bs, the value g = gs solves √Bs·(1 + ep + g) = √As·(2·ep + g), the equation for a stationary contrast. -/
theorem candidate_load_conductance_satisfies_stationarity_equation (s ep As Bs gs : ℝ) (hs : 0 < s) (hep : 0 < ep) (hne : √As - √Bs ≠ 0)
    (eAs : As = 1 + s * ep) (eBs : Bs = (1 + s) * ep)
    (egs : gs = ((1 + ep) * √Bs - 2 * ep * √As) / (√As - √Bs)) :
    √Bs * (1 + ep + gs) = √As * (2 * ep + gs) := by
  subst egs eBs eAs
  field_simp
  ring

end LoadDependenceOfTheVoltageContrast
